import Mathlib

/-!
# Oxygen adatoms slowed by vacancy traps on Ru: mobile probability and effective activation energy

In a model of oxygen on basal-plane ruthenium, dilute adatoms hop between terrace sites and are held immobile in vacancy traps until released. Each mobile adatom is captured at rate kc, and each trapped one is released at rate kr. P is the initial probability of being mobile, and Pm is that probability at time u.

Further, b = 1/(k_B·T), E is the hop barrier, C is the binding free energy of a trap relative to a terrace site, and c0 = x/(1 − x), where x is the fraction of sites that are traps. The equilibrium ratio of trapped to mobile adatoms is K = c0·exp(b·C). The long-time diffusion coefficient D* is taken as the mobile-state coefficient divided by 1 + K, hence proportional to exp(−b·E)/(1 + K). E, C, c0 and the proportionality factor are assumed independent of temperature.
-/

open Real

namespace OxygenAdatomsSlowedByVacancyTraps

/-- The mobile probability Pm = kr/(kc + kr) + (P − kr/(kc + kr))·exp(−(kc + kr)·u) satisfies the capture and release rate equation dPm/du = −kc·Pm + kr·(1 − Pm). -/
theorem mobile_probability_solves_rate_equation (u kc kr P Pm : ℝ) (hu : 0 < u) (hkc : 0 < kc) (hkr : 0 < kr) (hP : 0 < P)
    (ePm : Pm = kr / (kc + kr) + (P - kr / (kc + kr)) * exp ((-(kc + kr)) * u)) :
    deriv (fun u ↦ kr / (kc + kr) + (P - kr / (kc + kr)) * exp ((-(kc + kr)) * u)) u = (-kc) * Pm + kr * (1 - Pm) := by
  subst ePm
  have hder : HasDerivAt (fun u ↦ kr / (kc + kr) + (P - kr / (kc + kr)) * exp ((-(kc + kr)) * u)) _ u :=
    (((hasDerivAt_id' _).const_mul (-(kc + kr))).exp.const_mul (P - kr / (kc + kr))).const_add (kr / (kc + kr))
  rw [hder.deriv]
  field_simp
  ring

/-- The effective activation energy, defined as minus the derivative of ln[exp(−b·E)/(1 + K)] with respect to b, where K = c0·exp(b·C), equals E + C·K/(1 + K). This is the hop barrier plus the binding free energy weighted by the trapped fraction. -/
theorem effective_activation_energy_eq_barrier_add_weighted_binding (b E C c0 : ℝ) (hb : 0 < b) (hE : 0 < E) (hC : 0 < C) (hc0 : 0 < c0) :
    -deriv (fun b ↦ log (exp ((-b) * E) / (1 + c0 * exp (b * C)))) b = E + C * c0 * exp (b * C) / (1 + c0 * exp (b * C)) := by
  have hder : HasDerivAt (fun b ↦ log (exp ((-b) * E) / (1 + c0 * exp (b * C)))) _ b :=
    (((hasDerivAt_id' _).fun_neg.mul_const E).exp.fun_div ((((hasDerivAt_id' _).mul_const C).exp.const_mul c0).const_add 1) (by positivity)).log (by positivity)
  rw [hder.deriv]
  field_simp
  ring

end OxygenAdatomsSlowedByVacancyTraps
